import Mathlib

/-!
# Metamagnetic transition of a sixth-degree fixed spin moment energy

A one-band Stoner model at zero temperature has the energy E(M) = aM²/2 + bM⁴/4 + cM⁶/6 at fixed spin moment M, with a, c > 0 > b. A field B adds −hM, where h = μ_B B. With M₀ = √(|b|/c) and E₀ = |b|³/c², the reduced moment is m = M/M₀, the reduced field is η = hM₀/E₀, and the reduced energy is e = E/E₀ = rm²/2 − m⁴/4 + m⁶/6. The parameter r = ac/b² is written rs, or expressed through w > 0 as r = (w² + 11)/80.

For 3/16 < r < 9/20, that is 2 < w < 5, the moment jumps at the field η_c where two minima m₁ < m₂ of e − ηm have equal depth. Their sum s and product p appear written out as s = √(3(3 + w)/20) and p = (w − 2)/10, and η_c = s³p/3.
-/

open Real

namespace MetamagneticTransitionOfASixthDegree

/-- The reduced zero-field energy e equals (m²/6)[(m² − 3/4)² + 3(r − 3/16)]. -/
theorem zero_field_energy_completed_square (m rs : ℝ) (hrs : 0 < rs) :
    rs * m ^ 2 / 2 - m ^ 4 / 4 + m ^ 6 / 6 = m ^ 2 / 6 * ((m ^ 2 - 3 / 4) ^ 2 + 3 * (rs - 3 / 16)) := by
  ring

/-- At the field η_c = s³p/3, the shifted reduced energy e − η_c m + p²(s² + p)/6 equals (m² − sm + p)²[(m + s)² + p]/6 for every m. -/
theorem energy_at_transition_field_factorizes (m w : ℝ) (hw : 0 < w) :
    (w ^ 2 + 11) / 80 * m ^ 2 / 2 - m ^ 4 / 4 + m ^ 6 / 6 - (√(3 * (3 + w) / 20)) ^ 3 * ((w - 2) / 10) / 3 * m + ((w - 2) / 10) ^ 2 * (3 * (3 + w) / 20 + (w - 2) / 10) / 6 = (m ^ 2 - √(3 * (3 + w) / 20) * m + (w - 2) / 10) ^ 2 * ((m + √(3 * (3 + w) / 20)) ^ 2 + (w - 2) / 10) / 6 := by
  grind

/-- The values s² = 3(3 + w)/20 and p = (w − 2)/10 satisfy 2s² − 3p = 3/2, the condition from the m⁴ term of the factorized energy. -/
theorem quartic_coefficient_condition_holds (w : ℝ) (hw : 0 < w) :
    2 * (3 * (3 + w) / 20) - 3 * (w - 2) / 10 = 3 / 2 := by
  ring

/-- With r = (w² + 11)/80, the values s² = 3(3 + w)/20 and p = (w − 2)/10 satisfy s⁴ − s²p + 3p² = 3r, the condition from the m² term of the factorized energy. -/
theorem quadratic_coefficient_condition_holds (w : ℝ) (hw : 0 < w) :
    (3 * (3 + w) / 20) ^ 2 - 3 * (3 + w) / 20 * (w - 2) / 10 + 3 * ((w - 2) / 10) ^ 2 = 3 * (w ^ 2 + 11) / 80 := by
  ring

/-- With r = (w² + 11)/80, the value s² = 3(3 + w)/20 solves 20s⁴ − 18s² + 9 = 36r. -/
theorem squared_moment_sum_solves_quadratic (w : ℝ) (hw : 0 < w) :
    20 * (3 * (3 + w) / 20) ^ 2 - 18 * (3 * (3 + w) / 20) + 9 = 36 * (w ^ 2 + 11) / 80 := by
  ring

/-- The discriminant s² − 4p of m² − sm + p equals (5 − w)/4. For 2 < w < 5 this is the squared jump (m₂ − m₁)² of the reduced moment. -/
theorem squared_moment_jump_closed_form (w : ℝ) (hw : 0 < w) :
    3 * (3 + w) / 20 - 4 * (w - 2) / 10 = (5 - w) / 4 := by
  ring

end MetamagneticTransitionOfASixthDegree
